import Mathlib

/-!
# Saddle-point growth under anisotropic diffusion: valley free energy and bubble crossovers

Two coordinates x, y diffuse with constant coefficients D_x, D_y at temperature T near a saddle of the free energy V = V‡ + ½(ax² + 2cxy + by²). With ε = D_y/D_x, the unstable mode grows at the Langer rate λ₊ = (D_x/(2kT)){√[(a − εb)² + 4εc²] − a − εb}. Here aa = a > 0, bpos = b (of either sign), cc = −c > 0, dd = Δ = c² − ab > 0 and Y = y > 0.

For an ideal-vapour bubble in a liquid at pressure p_l, with equilibrium vapour pressure p_v, x and y are the relative deviations of volume and molecule number from their critical values. Then a = E(1 − q), b = E and c = −E, where E is p_v times the critical volume and q = (p_v − p_l)/(3p_v). Here ee = ε > 0 and qq = q > 0.
-/

open Real

namespace SaddlePointGrowthUnderAnisotropicDiffusion

/-- For a > 0 and c < 0, at a point with y > 0 on the valley line x = −cy/a, the quadratic form ax² + 2cxy + by², which is 2(V − V‡), equals −Δy²/a. -/
theorem quadratic_form_along_valley (aa dd cc Y bpos : ℝ) (haa : 0 < aa) (hdd : 0 < dd) (hcc : 0 < cc) (hY : 0 < Y)
    (ebpos : bpos = (cc ^ 2 - dd) / aa) :
    aa * (cc * Y / aa) ^ 2 - 2 * cc * (cc * Y / aa) * Y + bpos * Y ^ 2 = (-dd) * Y ^ 2 / aa := by
  subst ebpos
  field_simp
  ring

/-- For the bubble, the radicand of the growth rate divided by E², namely (1 − q − ε)² + 4ε, factorises as (ε + ε₁)(ε + ε₂), with the crossover values ε₁ = (1 − √q)² and ε₂ = (1 + √q)². -/
theorem bubble_radicand_factorises_at_crossovers (ee qq : ℝ) (hee : 0 < ee) (hqq : 0 < qq) :
    (1 - qq - ee) ^ 2 + 4 * ee = (ee + (1 - √qq) ^ 2) * (ee + (1 + √qq) ^ 2) := by
  grind

end SaddlePointGrowthUnderAnisotropicDiffusion
